import Mathlib

/-!
# Surface energy of a transition metal in the rectangular d-band model

In a transition metal, each atom has ten d spin-orbitals and a rectangular local density of d states. Surface and bulk atoms hold the same number of d electrons, n, treated as a real number; the model applies for 0 < n < 10. W is the full width of the rectangle for a bulk atom and Ws that for a surface atom. Only the outermost layer has the width Ws, and only the d-band energy is counted.

In this model the surface energy per surface atom is (W − Ws)·n·(10 − n)/20. If the core level of an atom shifts rigidly with its d level, the core-electron binding energy at the surface minus that in the bulk is (W − Ws)·(5 − n)/10.
-/

open Real

namespace SurfaceEnergyOfATransitionMetal

/-- At fixed band widths, the derivative of the surface energy per surface atom, (W − Ws)·n·(10 − n)/20, with respect to the number n of d electrons per atom is (W − Ws)·(5 − n)/10. -/
theorem deriv_surface_energy_wrt_d_electron_count (W Ws n : ℝ) (hW : 0 < W) (hWs : 0 < Ws) (hn : 0 < n) :
    deriv (fun n ↦ (W - Ws) * n * (10 - n) / 20) n = (W - Ws) * (5 - n) / 10 := by
  have hder : HasDerivAt (fun n ↦ (W - Ws) * n * (10 - n) / 20) _ n :=
    (((hasDerivAt_id' _).const_mul (W - Ws)).fun_mul ((hasDerivAt_id' _).const_sub 10)).div_const 20
  rw [hder.deriv]
  ring

/-- When the number of d electrons per atom goes from n to n + 1 at fixed band widths, the expression for the surface energy per surface atom changes by (W − Ws)·(9 − 2n)/20. -/
theorem surface_energy_change_for_one_more_d_electron (W Ws n : ℝ) (hW : 0 < W) (hWs : 0 < Ws) (hn : 0 < n) :
    (W - Ws) * (n + 1) * (9 - n) / 20 - (W - Ws) * n * (10 - n) / 20 = (W - Ws) * (9 - 2 * n) / 20 := by
  ring

end SurfaceEnergyOfATransitionMetal
